import Mathlib

/-!
# Singlet–triplet splitting of H₂ at large distance: the correction to the product of atomic orbitals

The singlet–triplet splitting of H₂ at large separation R=2a (atomic units, protons at ±a) is an integral over the surface z₁=z₂=z, where z₁, z₂ are the electrons' axial coordinates. The state with electron 1 at the proton −a and electron 2 at +a is written as χ times a product of 1s orbitals. To leading order, ∂(ln χ)/∂s equals the interatomic potential along z₁=z−s, z₂=z+s.

Here x=z₂−z₁=2s is the electrons' axial separation, p their transverse separation, r₁₂=√(x²+p²) their distance, and q=|z|/a. The solution χ is √(r₁₂+x) times a slowly varying factor. On the surface, for p≪a(1−q), χ is taken as the product of exp[−(1−q)/2] (proton–proton), 4/(1+q) (electron–other-nucleus) and √(p/[4a(1−q)]) (electron–electron).

For two like atoms, each with one s electron outside a singly charged core, g²/2 is that electron's binding energy.
-/

open Real

namespace SingletTripletSplittingOfHAt

/-- For positive x and p, twice the derivative of ln √(r₁₂ + x) with respect to the axial separation x equals the electron–electron repulsion 1/r₁₂. -/
theorem axial_log_derivative_of_correlation_factor_eq_repulsion (x p : ℝ) (hx : 0 < x) (hp : 0 < p) :
    2 * deriv (fun x ↦ log (√(√(x ^ 2 + p ^ 2) + x))) x = 1 / √(x ^ 2 + p ^ 2) := by
  have hder : HasDerivAt (fun x ↦ log (√(√(x ^ 2 + p ^ 2) + x))) _ x :=
    ((((((hasDerivAt_id' _).fun_pow 2).add_const (p ^ 2)).sqrt (by positivity)).fun_add (hasDerivAt_id' _)).sqrt (by positivity)).log (by positivity)
  rw [hder.deriv]
  field_simp
  rw [Real.sq_sqrt (by positivity)]
  ring

/-- For positive x and p, the derivative of ln √(r₁₂ + x) with respect to the transverse separation p equals p/[2r₁₂(r₁₂ + x)]. -/
theorem transverse_log_derivative_of_correlation_factor (x p : ℝ) (hx : 0 < x) (hp : 0 < p) :
    deriv (fun p ↦ log (√(√(x ^ 2 + p ^ 2) + x))) p = p / (2 * √(x ^ 2 + p ^ 2) * (√(x ^ 2 + p ^ 2) + x)) := by
  have hder : HasDerivAt (fun p ↦ log (√(√(x ^ 2 + p ^ 2) + x))) _ p :=
    ((((((hasDerivAt_id' _).fun_pow 2).const_add (x ^ 2)).sqrt (by positivity)).add_const x).sqrt (by positivity)).log (by positivity)
  rw [hder.deriv]
  field_simp
  rw [Real.sq_sqrt (by positivity)]
  ring

/-- For positive a, p and q with q ≠ 1, the squared proton–proton, electron–other-nucleus and electron–electron factors that make up χ² on the surface multiply to 4p e^(q − 1)/[a(1 + q)²(1 − q)]. -/
theorem product_of_squared_surface_factors (a p q : ℝ) (ha : 0 < a) (hp : 0 < p) (hq : 0 < q) (hne : 4 * a * (1 - q) ≠ 0)
    (hne1 : a * (1 + q) ^ 2 * (1 - q) ≠ 0) :
    exp (-(1 - q)) * (4 / (1 + q)) ^ 2 * p / (4 * a * (1 - q)) = 4 * p * exp (q - 1) / (a * (1 + q) ^ 2 * (1 - q)) := by
  field_simp
  ring

/-- For g > 0, the exponents of R assigned to the four orbital tails, 4(1/g − 1), to the axial and transverse integrations, 3, and to the electron repulsion, −1/(2g), add up to 7/(2g) − 1. -/
theorem sum_of_distance_exponents_for_like_atoms (g : ℝ) (hg : 0 < g) :
    4 * (1 / g - 1) + 3 - 1 / (2 * g) = 7 / (2 * g) - 1 := by
  ring

end SingletTripletSplittingOfHAt
